import Mathlib

/-!
# Amplitude, Λ multiplier and occupation in two-level coupled-cluster doubles theory

Two electrons occupy two orbitals in coupled-cluster doubles theory, without single excitations. The reference Φ (both in orbital 1) and the double excitation D (both in orbital 2) are coupled by the exchange integral K>0; Dl=Δ is half the energy difference E_D−E_Φ. For amplitude tt, the correlation energy is K·tt and the amplitude equation is K+2Δ·tt−K·tt²=0, with Lagrange multiplier a. With u=Δ/K and q=√(1+u²), the lower-energy solution has amplitude ts=u−q, Λ multiplier ls=−1/(2q) and orbital-2 response occupation ns=1−u/q; these closed forms are premises.

The last two theorems concern a two-electron ion of nuclear charge Zs with hydrogenic 1s and 2s orbitals of common scale zt, in atomic units. The energies EPhi of Φ and ED of D, and K=16·zt/729, are taken as given. The constants are Z0=3⁴/2⁷ and w=(2/3)⁷.
-/

open Real

namespace AmplitudeMultiplierAndOccupationInTwo

/-- For K > 0 and a > 0, the derivative of the Lagrangian K·tt + a(K + 2Δ·tt − K·tt²) with respect to the amplitude tt is K + 2a(Δ − K·tt). -/
theorem lagrangian_derivative_in_amplitude (Dl tt K a : ℝ) (hK : 0 < K) (ha : 0 < a) :
    deriv (fun tt ↦ K * tt + a * (K + 2 * Dl * tt - K * tt ^ 2)) tt = K + 2 * a * (Dl - K * tt) := by
  have hder : HasDerivAt (fun tt ↦ K * tt + a * (K + 2 * Dl * tt - K * tt ^ 2)) _ tt :=
    ((hasDerivAt_id' _).const_mul K).fun_add (((((hasDerivAt_id' _).const_mul (2 * Dl)).const_add K).fun_sub (((hasDerivAt_id' _).fun_pow 2).const_mul K)).const_mul a)
  rw [hder.deriv]
  ring

/-- At the lower-energy amplitude ts, with Δ = K·u, the solution −K/(2(Δ − K·ts)) of the Λ equation equals ts/(1 + ts²). -/
theorem lambda_equation_solution_in_terms_of_amplitude (u K q ts : ℝ) (hK : 0 < K) (hne : 2 * (K * u - K * ts) ≠ 0) (hne1 : 1 + ts ^ 2 ≠ 0)
    (eq : q = √(1 + u ^ 2)) (ets : ts = u - q) :
    (-K) / (2 * (K * u - K * ts)) = ts / (1 + ts ^ 2) := by
  subst ets eq
  grind

/-- At the lower-energy amplitude, ts/(1 + ts²) equals the closed form ls = −1/(2q) of the multiplier. -/
theorem multiplier_closed_form (u q ls ts : ℝ) (hne : 2 * q ≠ 0) (hne1 : 1 + ts ^ 2 ≠ 0) (eq : q = √(1 + u ^ 2))
    (els : ls = (-1) / (2 * q)) (ets : ts = u - q) :
    ts / (1 + ts ^ 2) = ls := by
  subst ets els eq
  grind

/-- The multiplier minus the amplitude, ls − ts, equals −ts³/(1 + ts²). -/
theorem multiplier_minus_amplitude (u q ls ts : ℝ) (hne : 2 * q ≠ 0) (hne1 : 1 + ts ^ 2 ≠ 0) (eq : q = √(1 + u ^ 2))
    (els : ls = (-1) / (2 * q)) (ets : ts = u - q) :
    ls - ts = (-ts ^ 3) / (1 + ts ^ 2) := by
  subst ets els eq
  grind

/-- The coefficient ts + ls(1 − ts²) of the exchange integral K in the Lagrangian at the lower-energy solution equals twice the multiplier ls. -/
theorem exchange_coefficient_eq_twice_multiplier (u q ls ts : ℝ) (hne : 2 * q ≠ 0) (eq : q = √(1 + u ^ 2)) (els : ls = (-1) / (2 * q))
    (ets : ts = u - q) :
    ts + ls * (1 - ts ^ 2) = 2 * ls := by
  subst ets els eq
  grind

/-- Twice the product of the multiplier ls and the amplitude ts equals the occupation ns = 1 − u/q. -/
theorem occupation_eq_twice_multiplier_times_amplitude (u q ls ns ts : ℝ) (hne : 2 * q ≠ 0) (hne1 : q ≠ 0) (eq : q = √(1 + u ^ 2))
    (els : ls = (-1) / (2 * q)) (ens : ns = 1 - u / q) (ets : ts = u - q) :
    2 * ls * ts = ns := by
  subst ets ens els eq
  field_simp
  ring

/-- The occupation ns equals 2ts²/(1 + ts²), twice the weight of D in the normalised state with coefficients proportional to (1, ts). -/
theorem occupation_in_terms_of_amplitude (u q ns ts : ℝ) (hne : q ≠ 0) (hne1 : 1 + ts ^ 2 ≠ 0) (eq : q = √(1 + u ^ 2))
    (ens : ns = 1 - u / q) (ets : ts = u - q) :
    2 * ts ^ 2 / (1 + ts ^ 2) = ns := by
  subst ets ens eq
  grind

/-- The correlation energy K·ts equals 2·ls·K + ns·Δ, where Δ = K·u. -/
theorem correlation_energy_euler_relation (u K q ls ns ts : ℝ) (hK : 0 < K) (hne : 2 * q ≠ 0) (hne1 : q ≠ 0)
    (eq : q = √(1 + u ^ 2)) (els : ls = (-1) / (2 * q)) (ens : ns = 1 - u / q)
    (ets : ts = u - q) :
    2 * ls * K + ns * K * u = K * ts := by
  subst ets ens els eq
  grind

/-- The occupations of orbital 2 at u and at −u add up to 2. -/
theorem occupations_at_opposite_gaps_sum_to_two (u q ns : ℝ) (hne : q ≠ 0) (hne1 : √(1 + (-u) ^ 2) ≠ 0) (eq : q = √(1 + u ^ 2))
    (ens : ns = 1 - u / q) :
    ns + (1 - (-u) / √(1 + (-u) ^ 2)) = 2 := by
  subst ens eq
  ring

/-- For the configuration energies EPhi = zt² − 2·Zs·zt + 5·zt/8 and ED = zt²/4 − Zs·zt/2 + 77·zt/512, half the difference ED − EPhi equals (3/8)·zt·(2·Zs − zt − Z0). -/
theorem hydrogenic_half_gap (zt Zs ED EPhi Z0 : ℝ) (hzt : 0 < zt) (hZs : 0 < Zs)
    (eED : ED = zt ^ 2 / 4 - Zs * zt / 2 + 77 * zt / 512)
    (eEPhi : EPhi = zt ^ 2 - 2 * Zs * zt + 5 * zt / 8) (eZ0 : Z0 = 3 ^ 4 / 2 ^ 7) :
    (ED - EPhi) / 2 = 3 / 8 * zt * (2 * Zs - zt - Z0) := by
  subst eZ0 eEPhi eED
  ring

/-- The value 16·zt/729 of the 1s–2s exchange integral equals (3/8)·w·zt, with w = (2/3)⁷. -/
theorem hydrogenic_exchange_in_terms_of_w (zt w : ℝ) (hzt : 0 < zt) (ew : w = (2 / 3) ^ 7) :
    16 * zt / 729 = 3 / 8 * w * zt := by
  subst ew
  ring

end AmplitudeMultiplierAndOccupationInTwo
